import Mathlib

/-!
# Thermal placement variance of block copolymer lines in a trench: algebraic steps

Parallel PS-b-PDMS lines lie between two fixed guide lines in a trench. Neighbouring lines are joined by identical harmonic springs of stiffness kₛ per rigidly moving segment and relaxed length L, in classical equilibrium at temperature T. The trench holds w spacings, and p is its width divided by w. The line index x runs from 0 to w; line x has its equilibrium position at x·p. In this model its placement variance is x(w − x)/w in units of kT/kₛ, with k the Boltzmann constant. The theorems are algebraic steps concerning this result, with counts and indices treated as real numbers.

For three spacings, ua and ub are the displacements of lines 1 and 2 from equilibrium. In integrating out a line, v is its displacement, u that of the next line, and r the number of springs between the first guide and the integrated line.
-/

open Real

namespace ThermalPlacementVarianceOfBlockCopolymer

/-- For three springs between fixed guides, the sum of the squared extensions equals the misfit term 3(p − L)² plus the displacement terms ua² + (ub − ua)² + ub², with no cross term. -/
theorem three_spring_energy_splits_into_misfit_and_displacement_terms (p L ua ub : ℝ) :
    (p - L + ua) ^ 2 + (p - L + ub - ua) ^ 2 + (p - L - ub) ^ 2 = 3 * (p - L) ^ 2 + ua ^ 2 + (ub - ua) ^ 2 + ub ^ 2 := by
  ring

/-- For r > 0, the quadratic form v²/r + (u − v)² in the Boltzmann exponent equals (r + 1)/r times the square of v − ru/(r + 1), plus the remainder u²/(r + 1), which does not contain v. -/
theorem complete_square_in_displacement_of_integrated_line (u v r : ℝ) (hr : 0 < r) :
    v ^ 2 / r + (u - v) ^ 2 = (r + 1) / r * (v - r * u / (r + 1)) ^ 2 + u ^ 2 / (r + 1) := by
  field_simp
  ring

/-- For positive x and w, the second difference of the variance profile x(w − x)/w in the line index x, with unit step, equals −2/w. -/
theorem variance_profile_second_difference (x w : ℝ) (hx : 0 < x) (hw : 0 < w) :
    ((x + 1) * (w - x - 1) + (x - 1) * (w - x + 1) - 2 * x * (w - x)) / w = (-2) / w := by
  ring

/-- For positive x and w, the variance profile x(w − x)/w equals w/4 minus (x − w/2)²/w, where x − w/2 is the offset of the line index from the middle of the trench. -/
theorem variance_profile_as_parabola_about_trench_middle (x w : ℝ) (hx : 0 < x) (hw : 0 < w) :
    x * (w - x) / w = w / 4 - (x - w / 2) ^ 2 / w := by
  field_simp
  ring

end ThermalPlacementVarianceOfBlockCopolymer
